import Mathlib

/-!
# Exposure for coating a deep cylindrical hole with one saturated layer

A precursor pulse coats a cylindrical hole of diameter d and depth L. The premises are isothermal free-molecular flight, cosine-law entry and re-emission, quasi-steady flow and a deep hole (leading order in d/s). The wall is saturated, with K molecules per area, down to a sharp front at depth s, where arriving molecules adsorb. Phi is the constant one-way flux into the mouth (molecules per area and time), t the time since the pulse began, y the depth below the mouth and v the mean molecular speed. Exposure is Phi times elapsed time. Q is the net number of molecules per time flowing down the hole. The flow law, taken as given, is Q = −(πd³/3)·dq/dy, where q, the flux striking the wall, equals gas density times v/4 and falls from Phi at the mouth to 0 at the front.
-/

open Real

namespace ExposureForCoatingADeepCylindrical

/-- The diffusivity d·v/3, multiplied by the factor 4/v that converts wall flux to gas density and by the cross-section πd²/4, equals the coefficient πd³/3 of the flow law. -/
theorem diffusivity_reproduces_flow_coefficient (d v : ℝ) (hd : 0 < d) (hv : 0 < v) :
    d * v / 3 * (4 / v) * (π * d ^ 2 / 4) = π * d ^ 3 / 3 := by
  field_simp

/-- For the linear wall flux Phi·(1 − y/s), −πd³/3 times its derivative with respect to the depth y equals the flow Q = πd³·Phi/(3s) at every depth. -/
theorem net_flow_of_linear_wall_flux (d s Phi y Q : ℝ) (hd : 0 < d) (hs : 0 < s) (hPhi : 0 < Phi)
    (eQ : Q = π * d ^ 3 * Phi / (3 * s)) :
    (-π) * d ^ 3 / 3 * deriv (fun y ↦ Phi * (1 - y / s)) y = Q := by
  subst eQ
  have hder : HasDerivAt (fun y ↦ Phi * (1 - y / s)) _ y :=
    (((hasDerivAt_id' _).div_const s).const_sub 1).const_mul Phi
  rw [hder.deriv]
  ring

/-- The flow Q = πd³·Phi/(3s) to the front, divided by the inflow Phi·πd²/4 through the mouth, equals 4d/(3s). -/
theorem fraction_of_inflow_reaching_front (d s Phi Q : ℝ) (hd : 0 < d) (hs : 0 < s) (hPhi : 0 < Phi)
    (eQ : Q = π * d ^ 3 * Phi / (3 * s)) :
    Q / (Phi * π * d ^ 2 / 4) = 4 * d / (3 * s) := by
  subst eQ
  field_simp

/-- For t > 0, the front depth s(t) = d·√(2·Phi·t/(3K)) satisfies K·πd·ds/dt = πd³·Phi/(3s): the rate of adsorption on the wall equals the flow to the front. -/
theorem square_root_front_satisfies_adsorption_balance (d K Phi t : ℝ) (hd : 0 < d) (hK : 0 < K) (hPhi : 0 < Phi) (ht : 0 < t) :
    K * π * d * deriv (fun t ↦ d * √(2 * Phi * t / (3 * K))) t = π * d ^ 3 * Phi / (3 * d * √(2 * Phi * t / (3 * K))) := by
  have hder : HasDerivAt (fun t ↦ d * √(2 * Phi * t / (3 * K))) _ t :=
    ((((hasDerivAt_id' _).const_mul (2 * Phi)).div_const (3 * K)).sqrt (by positivity)).const_mul d
  rw [hder.deriv]
  field_simp

/-- The exposure needed to deliver the K·πd²/4 molecules that cover the floor, at the flow πd³·Phi/(3L), equals (3/4)·K times the aspect ratio L/d. -/
theorem floor_exposure_linear_in_aspect_ratio (d K Phi L : ℝ) (hd : 0 < d) (hK : 0 < K) (hPhi : 0 < Phi) (hL : 0 < L) :
    Phi * K * π * d ^ 2 / 4 / (π * d ^ 3 * Phi / (3 * L)) = 3 * K * (L / d) / 4 := by
  field_simp

end ExposureForCoatingADeepCylindrical
